import Mathlib

/-!
# Misfit dislocations in a linearly graded layer

A layer with linearly graded misfit lies on a thick substrate. Elasticity is linear and isotropic, with shear modulus sm, Poisson ratio sn and first Lamé constant lame. The in-plane strain ee is equal in both directions; ez is the vertical strain.

A misfit dislocation has a Burgers vector of length bb; cb is the cosine of its angle to the line, cl that of its angle to the in-plane normal of the line. The line energy per length is Γ₀ ln(α·depth/bb), where α is the core parameter.

The line lies at depth y below the free surface. kk = A/g, where g is the misfit gradient and A is Γ₀ divided by the biaxial modulus and by bb·cl; qq = α/bb.

For two opposite ramps, hh is the layer thickness, ww the ramp width and f0 the maximum misfit, at the top of the rising ramp and at the base of the falling one.
-/

open Real

namespace MisfitDislocationsInALinearlyGraded

/-- With the vertical strain equal to −2sn/(1 − sn) times the in-plane strain, the vertical stress from Hooke's law is zero. -/
theorem vertical_stress_eq_zero (sm sn ee ez lame : ℝ) (hsm : 0 < sm) (hsn : 0 < sn) (hee : 0 < ee) (hne : 1 - sn ≠ 0)
    (hne1 : 1 - 2 * sn ≠ 0) (eez : ez = (-2) * sn / (1 - sn) * ee)
    (elame : lame = 2 * sm * sn / (1 - 2 * sn)) :
    lame * (2 * ee + ez) + 2 * sm * ez = 0 := by
  subst elame eez
  field_simp
  ring

/-- With the same vertical strain, the in-plane stress from Hooke's law is the biaxial modulus 2sm(1 + sn)/(1 − sn) times the in-plane strain. -/
theorem in_plane_stress_eq_biaxial_modulus_mul_strain (sm sn ee ez lame : ℝ) (hsm : 0 < sm) (hsn : 0 < sn) (hee : 0 < ee) (hne : 1 - sn ≠ 0)
    (hne1 : 1 - 2 * sn ≠ 0) (eez : ez = (-2) * sn / (1 - sn) * ee)
    (elame : lame = 2 * sm * sn / (1 - 2 * sn)) :
    lame * (2 * ee + ez) + 2 * sm * ee = 2 * sm * (1 + sn) / (1 - sn) * ee := by
  subst elame eez
  field_simp
  ring

/-- The screw and edge parts of the line-energy prefactor Γ₀ add up to a single expression in the shear modulus, the Poisson ratio, the Burgers vector length and its angle to the line. -/
theorem screw_add_edge_line_energy_prefactor (sm sn bb cb : ℝ) (hsm : 0 < sm) (hsn : 0 < sn) (hbb : 0 < bb) (hcb : 0 < cb)
    (hne : 4 * π * (1 - sn) ≠ 0) :
    sm * bb ^ 2 * cb ^ 2 / (4 * π) + sm * bb ^ 2 * (1 - cb ^ 2) / (4 * π * (1 - sn)) = sm * bb ^ 2 * (1 - sn * cb ^ 2) / (4 * π * (1 - sn)) := by
  grind

/-- Γ₀ divided by the biaxial modulus and by the in-plane Burgers component bb·cl normal to the line gives an expression for A without the shear modulus. -/
theorem line_energy_prefactor_div_modulus_mul_burgers_component (sm sn bb cl cb : ℝ) (hsm : 0 < sm) (hsn : 0 < sn) (hbb : 0 < bb) (hcl : 0 < cl)
    (hcb : 0 < cb) (hne : 2 * sm * (1 + sn) / (1 - sn) * bb * cl ≠ 0)
    (hne1 : 4 * π * (1 - sn) ≠ 0) (hne2 : 1 - sn ≠ 0) :
    sm * bb ^ 2 * (1 - sn * cb ^ 2) / (4 * π * (1 - sn)) / (2 * sm * (1 + sn) / (1 - sn) * bb * cl) = bb * (1 - sn * cb ^ 2) / (8 * π * (1 + sn) * cl) := by
  field_simp
  ring

/-- The threshold layer thickness y/2 + kk·log(qq·y)/y for a misfit line at depth y has the derivative 1/2 − kk·(log(qq·y) − 1)/y² with respect to that depth. -/
theorem deriv_threshold_thickness_wrt_line_depth (y kk qq : ℝ) (hy : 0 < y) (hkk : 0 < kk) (hqq : 0 < qq) :
    deriv (fun y ↦ y / 2 + kk * log (qq * y) / y) y = 1 / 2 - kk * (log (qq * y) - 1) / y ^ 2 := by
  have hder : HasDerivAt (fun y ↦ y / 2 + kk * log (qq * y) / y) _ y :=
    ((hasDerivAt_id' _).div_const 2).fun_add (((((hasDerivAt_id' _).const_mul qq).log (by positivity)).const_mul kk).fun_div (hasDerivAt_id' _) (by positivity))
  rw [hder.deriv]
  field_simp
  ring

/-- At layer thickness hh, the misfit integral of the falling ramp minus that of the rising ramp equals f0·hh·(1 − hh/ww). -/
theorem falling_sub_rising_ramp_misfit_integral (hh f0 ww : ℝ) (hhh : 0 < hh) (hf0 : 0 < f0) (hww : 0 < ww) :
    f0 * hh * (1 - hh / (2 * ww)) - f0 * hh ^ 2 / (2 * ww) = f0 * hh * (1 - hh / ww) := by
  ring

end MisfitDislocationsInALinearlyGraded
